import Mathlib

/-!
# Recorded and true rate of a photon-counting pixel with dead time

A free-running photon-counting pixel starts avalanches as a Poisson process of constant rate r while it is live. This true rate r is the photon arrival rate times the detection probability; dark counts and afterpulses are set to zero. Each recorded avalanche is followed by a fixed dead time d, during which arrivals are lost and do not extend the dead time. The exposure time is t. For t ≫ d, the mean count is r t/(1 + r d) and the mean recorded rate is r/(1 + r d). The variable m stands for the recorded rate, the count divided by t, and m/(1 − m d) is the true rate inferred from it.
-/

open Real

namespace RecordedAndTrueRateOfA

/-- Inserting the mean recorded rate r/(1 + r d) into the dead-time correction m/(1 − m d) gives back the true rate r. -/
theorem inferred_rate_at_mean_recorded_rate_eq_true_rate (r d : ℝ) (hr : 0 < r) (hd : 0 < d) (hne : 1 - r / (1 + r * d) * d ≠ 0) :
    r / (1 + r * d) / (1 - r / (1 + r * d) * d) = r := by
  field_simp
  ring

/-- The derivative of the inferred rate m/(1 − m d) with respect to the recorded rate m, taken at the mean recorded rate r/(1 + r d), is (1 + r d)². -/
theorem deriv_inferred_rate_at_mean_recorded_rate (r d : ℝ) (hr : 0 < r) (hd : 0 < d) (hne : 1 - r / (1 + r * d) * d ≠ 0) :
    deriv (fun m ↦ m / (1 - m * d)) (r / (1 + r * d)) = (1 + r * d) ^ 2 := by
  have hder : HasDerivAt (fun m ↦ m / (1 - m * d)) _ (r / (1 + r * d)) :=
    (hasDerivAt_id' _).fun_div (((hasDerivAt_id' _).mul_const d).const_sub 1) (by positivity)
  rw [hder.deriv]
  field_simp
  ring

/-- The derivative of the mean count r t/(1 + r d) with respect to the true rate r, at fixed exposure and dead time, is t/(1 + r d)². -/
theorem deriv_mean_count_wrt_true_rate (r d t : ℝ) (hr : 0 < r) (hd : 0 < d) (ht : 0 < t) :
    deriv (fun r ↦ r * t / (1 + r * d)) r = t / (1 + r * d) ^ 2 := by
  have hder : HasDerivAt (fun r ↦ r * t / (1 + r * d)) _ r :=
    ((hasDerivAt_id' _).mul_const t).fun_div (((hasDerivAt_id' _).mul_const d).const_add 1) (by positivity)
  rw [hder.deriv]
  ring

end RecordedAndTrueRateOfA
